import Mathlib

/-!
# Two permittivity identities for thin layers in ellipsometry

Light from vacuum falls at angle θ from the normal on a substrate that is bare or carries two thin uniform layers. All media are isotropic and nonmagnetic, and the permittivities are taken here as real and positive. The substrate has relative permittivity es, and s2 is sin²θ. For p-polarised light, cp2 is cos²θ − Y², where Y = √(es − s2)/es is the ratio of the tangential electric field to the tangential magnetic field (times the vacuum impedance) at the bare substrate.

In the second theorem one layer has the substrate's permittivity es and the other has permittivity e. Exchanging them changes the logarithm of the ellipsometric ratio r_p/r_s at second order in thickness. The theorem compares two expressions for the permittivity factor of this change, with the same remaining factors left out on both sides.
-/

open Real

namespace TwoPermittivityIdentitiesForThinLayers

/-- For p-polarised light at the bare substrate, cos²θ − Y² equals (es − 1)(es cos²θ − sin²θ)/es². -/
theorem p_polarised_bare_substrate_denominator_factorises (es s2 cp2 : ℝ) (hes : 0 < es) (hs2 : 0 < s2) (ecp2 : cp2 = 1 - s2 - (es - s2) / es ^ 2) :
    cp2 = (es - 1) * (es * (1 - s2) - s2) / es ^ 2 := by
  subst ecp2
  field_simp
  ring

/-- When one of the two layers has the substrate's permittivity, the permittivity factor of the second-order exchange term equals the factor obtained by burying the other layer under substrate material. -/
theorem layer_exchange_factor_eq_burial_factor (e es : ℝ) (he : 0 < e) (hes : 0 < es) :
    4 * (es - e) * (es * (1 / es + 1 / e - 1) - 1) = (-4) * es * (es - e) * (e - 1) / e := by
  field_simp
  ring

end TwoPermittivityIdentitiesForThinLayers
